import Mathlib

/-!
# Composition of a strained wurtzite alloy film from its lattice constants

A wurtzite alloy film with its c axis along the surface normal is strained equally in all basal directions and carries no normal stress along c. Its composition x is the fraction of end member B; x = 0 is end member A. Linear laws give the stress-free lattice constants a₀ = ya + yda·x and c₀ = yc + ydc·x and the stiffnesses C13 = yp + ydp·x and C33 = yq + ydq·x. The measured lattice constants a and c enter through yal = a − ya and yga = c − yc. The composition is a root of f(x) = C33·a₀·(c − c₀) + 2·C13·c₀·(a − a₀); Pf is the value of f at x. Abbreviations are yU = yga·yda − ya·ydc and yV = yal·ydc − yc·yda. The coefficients of the linear laws, yal and yga are assumed positive, as is x where it is a given composition.
-/

open Real

namespace CompositionOfAStrainedWurtziteAlloy

/-- f is the sum of the differences between each apparent composition, yga/ydc from c and yal/yda from a, and x, with weights C33·a₀·ydc and 2·C13·c₀·yda. -/
theorem composition_function_eq_weighted_apparent_compositions (x ya yda yc ydc yp ydp yq ydq yal yga Pf : ℝ) (hx : 0 < x) (hya : 0 < ya)
    (hyda : 0 < yda) (hyc : 0 < yc) (hydc : 0 < ydc) (hyp : 0 < yp) (hydp : 0 < ydp)
    (hyq : 0 < yq) (hydq : 0 < ydq) (hyal : 0 < yal) (hyga : 0 < yga)
    (ePf : Pf = (yq + ydq * x) * (ya + yda * x) * (yga - ydc * x) + 2 * (yp + ydp * x) * (yc + ydc * x) * (yal - yda * x)) :
    Pf = (yq + ydq * x) * (ya + yda * x) * ydc * (yga / ydc - x) + 2 * (yp + ydp * x) * (yc + ydc * x) * yda * (yal / yda - x) := by
  subst ePf
  field_simp

/-- The derivative of the elastic ratio 2·C13/C33 with respect to composition is 2·(yq·ydp − yp·ydq)/C33². -/
theorem deriv_elastic_ratio_wrt_composition (x yp ydp yq ydq : ℝ) (hx : 0 < x) (hyp : 0 < yp) (hydp : 0 < ydp) (hyq : 0 < yq)
    (hydq : 0 < ydq) :
    deriv (fun x ↦ 2 * (yp + ydp * x) / (yq + ydq * x)) x = 2 * (yq * ydp - yp * ydq) / (yq + ydq * x) ^ 2 := by
  have hder : HasDerivAt (fun x ↦ 2 * (yp + ydp * x) / (yq + ydq * x)) _ x :=
    ((((hasDerivAt_id' _).const_mul ydp).const_add yp).const_mul 2).fun_div (((hasDerivAt_id' _).const_mul ydq).const_add yq) (by positivity)
  rw [hder.deriv]
  ring

end CompositionOfAStrainedWurtziteAlloy
